import Mathlib

/-!
# Step and level errors from capacitor mismatch in a binary-weighted converter

A successive-approximation converter has y = 2^N−1 unit capacitors in binary-weighted groups, with independent relative errors of rms value u. Capacitances are measured in nominal unit capacitances.

With capacitance A switched on and B off, the normalised level is yA/(A+B). Its derivatives with respect to A and B at the nominal values A = d, B = y−d for code d are hA and hB.

The step from code m−1 to m = 2^k has height y(A−B)/(A+B+G), where now A belongs to bit k, B to the lower bits and G to the higher bits. Its derivatives with respect to A, B, G at the nominal values m, m−1, y−2m+1 are gA, gB, gG.

A group of n units has variance n·u², so a first-order variance divided by u² is a sum of squared derivatives weighted by unit counts.
-/

open Real

namespace StepAndLevelErrorsFromCapacitor

/-- The squared derivatives of the step height, weighted by the numbers of units in the three groups, sum to 2m − 1 − 1/y. This is the coefficient of u² in the first-order mismatch variance of the step up to code m = 2^k. -/
theorem step_height_variance_coefficient (m y gA gB gG : ℝ) (hm : 0 < m) (hy : 0 < y) (hne : m + (m - 1) + (y - 2 * m + 1) ≠ 0)
    (egA : gA = deriv (fun A ↦ y * (A - (m - 1)) / (A + (m - 1) + (y - 2 * m + 1))) m)
    (egB : gB = deriv (fun B ↦ y * (m - B) / (m + B + (y - 2 * m + 1))) (m - 1))
    (egG : gG = deriv (fun G ↦ y * (m - (m - 1)) / (m + (m - 1) + G)) (y - 2 * m + 1)) :
    gA ^ 2 * m + gB ^ 2 * (m - 1) + gG ^ 2 * (y - 2 * m + 1) = 2 * m - 1 - 1 / y := by
  subst egG egB egA
  have hder1 : HasDerivAt (fun A ↦ y * (A - (m - 1)) / (A + (m - 1) + (y - 2 * m + 1))) _ m :=
    (((hasDerivAt_id' _).sub_const (m - 1)).const_mul y).fun_div (((hasDerivAt_id' _).add_const (m - 1)).add_const (y - 2 * m + 1)) (by positivity)
  have hder2 : HasDerivAt (fun B ↦ y * (m - B) / (m + B + (y - 2 * m + 1))) _ (m - 1) :=
    (((hasDerivAt_id' _).const_sub m).const_mul y).fun_div (((hasDerivAt_id' _).const_add m).add_const (y - 2 * m + 1)) (by positivity)
  have hder3 : HasDerivAt (fun G ↦ y * (m - (m - 1)) / (m + (m - 1) + G)) _ (y - 2 * m + 1) :=
    (hasDerivAt_const _ (y * (m - (m - 1)))).fun_div ((hasDerivAt_id' _).const_add (m + (m - 1))) (by positivity)
  rw [hder1.deriv, hder2.deriv, hder3.deriv]
  grind

/-- The squared derivatives of the level at code d, weighted by the numbers of units switched on and off, sum to d(y − d)/y. This is the coefficient of u² in the first-order mismatch variance of that level. -/
theorem level_variance_coefficient (y d hA hB : ℝ) (hy : 0 < y) (hd : 0 < d) (hne : d + (y - d) ≠ 0)
    (ehA : hA = deriv (fun A ↦ y * A / (A + (y - d))) d)
    (ehB : hB = deriv (fun B ↦ y * d / (d + B)) (y - d)) :
    hA ^ 2 * d + hB ^ 2 * (y - d) = d * (y - d) / y := by
  subst ehB ehA
  have hder1 : HasDerivAt (fun A ↦ y * A / (A + (y - d))) _ d :=
    ((hasDerivAt_id' _).const_mul y).fun_div ((hasDerivAt_id' _).add_const (y - d)) (by positivity)
  have hder2 : HasDerivAt (fun B ↦ y * d / (d + B)) _ (y - d) :=
    (hasDerivAt_const _ (y * d)).fun_div ((hasDerivAt_id' _).const_add d) (by positivity)
  rw [hder1.deriv, hder2.deriv]
  field_simp
  ring

/-- At the midscale code d = (y + 1)/2, the coefficient d(y − d)/y equals (y − 1/y)/4. -/
theorem level_variance_coefficient_at_midscale (y : ℝ) (hy : 0 < y) :
    (y + 1) / 2 * (y - (y + 1) / 2) / y = (y - 1 / y) / 4 := by
  field_simp
  ring

/-- Let A be the capacitance of the top bit and B that of all lower bits. The level yA/(A + B) at code (y + 1)/2 and the level yB/(A + B) at code (y − 1)/2 deviate from their ideal values by equal and opposite amounts. -/
theorem midscale_level_errors_equal_and_opposite (A B y : ℝ) (hA : 0 < A) (hB : 0 < B) (hy : 0 < y) :
    y * A / (A + B) - (y + 1) / 2 = -(y * B / (A + B) - (y - 1) / 2) := by
  field_simp
  ring

end StepAndLevelErrorsFromCapacitor
